import Mathlib

/-!
# Stress and displacement under a line load on an elastic half-space

A homogeneous, isotropic, linearly elastic half-space in plane strain carries a normal line load P0 (force per length, pushing into the material) on its otherwise free surface. Strains are small and there are no body forces. r is the distance from the load line and th the angle from the inward normal. The stress is purely radial: srr is the radial normal stress, positive in tension, and the hoop and shear stresses in polar coordinates are zero. ur and ut are the displacements along increasing r and increasing th. K = 2·P0/(π·E′) with E′ = E/(1 − ν²), and nup = ν/(1 − ν), where E is Young's modulus and ν the Poisson ratio. r0 is an arbitrary reference length.
-/

open Real

namespace StressAndDisplacementUnderALine

/-- The radial stress −2·P0·cos(th)/(π·r) satisfies the radial equilibrium equation with zero hoop and shear stress. -/
theorem radial_equilibrium_of_line_load_stress (r P0 th srr : ℝ) (hr : 0 < r) (hP0 : 0 < P0) (esrr : srr = (-2) * P0 * cos th / (π * r)) :
    deriv (fun r ↦ (-2) * P0 * cos th / (π * r)) r + srr / r = 0 := by
  subst esrr
  have hder : HasDerivAt (fun r ↦ (-2) * P0 * cos th / (π * r)) _ r :=
    (hasDerivAt_const _ ((-2) * P0 * cos th)).fun_div ((hasDerivAt_id' _).const_mul π) (by positivity)
  rw [hder.deriv]
  field_simp
  ring

/-- The derivative of the radial displacement with respect to r, which is the radial strain, equals −K·cos(th)/r. -/
theorem radial_strain_of_line_load_displacement (r r0 K th nup : ℝ) (hr : 0 < r) (hr0 : 0 < r0) (hK : 0 < K) :
    deriv (fun r ↦ (-K) * cos th * log (r / r0) - K * (1 - nup) * th * sin th / 2) r = (-K) * cos th / r := by
  have hder : HasDerivAt (fun r ↦ (-K) * cos th * log (r / r0) - K * (1 - nup) * th * sin th / 2) _ r :=
    ((((hasDerivAt_id' _).div_const r0).log (by positivity)).const_mul ((-K) * cos th)).sub_const (K * (1 - nup) * th * sin th / 2)
  rw [hder.deriv]
  field_simp

/-- The hoop strain formed from the radial and tangential displacements equals nup·K·cos(th)/r. -/
theorem hoop_strain_of_line_load_displacement (r r0 K th nup ur : ℝ) (hr : 0 < r) (hr0 : 0 < r0) (hK : 0 < K)
    (eur : ur = (-K) * cos th * log (r / r0) - K * (1 - nup) * th * sin th / 2) :
    ur / r + deriv (fun th ↦ K * sin th * (log (r / r0) + (1 + nup) / 2) - K * (1 - nup) * th * cos th / 2) th / r = nup * K * cos th / r := by
  subst eur
  have hder : HasDerivAt (fun th ↦ K * sin th * (log (r / r0) + (1 + nup) / 2) - K * (1 - nup) * th * cos th / 2) _ th :=
    (((hasDerivAt_id' _).sin.const_mul K).mul_const (log (r / r0) + (1 + nup) / 2)).fun_sub ((((hasDerivAt_id' _).const_mul (K * (1 - nup))).fun_mul (hasDerivAt_id' _).cos).div_const 2)
  rw [hder.deriv]
  ring

/-- The shear strain in polar coordinates formed from the radial and tangential displacements is zero. -/
theorem shear_strain_of_line_load_displacement_eq_zero (r r0 K th nup ut : ℝ) (hr : 0 < r) (hr0 : 0 < r0) (hK : 0 < K)
    (eut : ut = K * sin th * (log (r / r0) + (1 + nup) / 2) - K * (1 - nup) * th * cos th / 2) :
    deriv (fun th ↦ (-K) * cos th * log (r / r0) - K * (1 - nup) * th * sin th / 2) th / r + deriv (fun r ↦ K * sin th * (log (r / r0) + (1 + nup) / 2) - K * (1 - nup) * th * cos th / 2) r - ut / r = 0 := by
  subst eut
  have hder1 : HasDerivAt (fun th ↦ (-K) * cos th * log (r / r0) - K * (1 - nup) * th * sin th / 2) _ th :=
    (((hasDerivAt_id' _).cos.const_mul (-K)).mul_const (log (r / r0))).fun_sub ((((hasDerivAt_id' _).const_mul (K * (1 - nup))).fun_mul (hasDerivAt_id' _).sin).div_const 2)
  have hder2 : HasDerivAt (fun r ↦ K * sin th * (log (r / r0) + (1 + nup) / 2) - K * (1 - nup) * th * cos th / 2) _ r :=
    (((((hasDerivAt_id' _).div_const r0).log (by positivity)).add_const ((1 + nup) / 2)).const_mul (K * sin th)).sub_const (K * (1 - nup) * th * cos th / 2)
  rw [hder1.deriv, hder2.deriv]
  field_simp
  ring

/-- On the surface at th = π/2, the displacement into the material, −ut, equals −K·log(r/r0) minus the constant K·(1 + nup)/2. -/
theorem normal_surface_displacement_is_logarithmic (r r0 K nup : ℝ) (hr : 0 < r) (hr0 : 0 < r0) (hK : 0 < K) :
    -(K * sin (π / 2) * (log (r / r0) + (1 + nup) / 2) - K * (1 - nup) * (π / 2) * cos (π / 2) / 2) = (-K) * log (r / r0) - K * (1 + nup) / 2 := by
  simp
  ring

end StressAndDisplacementUnderALine
